import Mathlib

/-!
# Floating-gate sidewall height for a target coupling

A floating gate of width w, length L and height H faces an equally wide channel at 0 V across a tunnel oxide of thickness tt and permittivity ε. Its sidewalls are buried in isolation oxide up to height bb, leaving the exposed height h = H − bb ≥ 0. The control gate faces the top and both exposed sidewalls across a dielectric of oxide-equivalent thickness ti. Treating facing surfaces as parallel plates and neglecting all other capacitances, the interpoly capacitance is Cᵢ = εL(w + 2h)/ti and the tunnel capacitance is Cₜ = εLw/tt. The coupling, the ratio of floating-gate to control-gate voltage for an uncharged floating gate, is Cᵢ/(Cᵢ + Cₜ); the common factor εL cancels. The symbol s is the target coupling. Wrongly counting the buried sidewall strips as coupling area amounts to using H in place of h.
-/

open Real

namespace FloatingGateSidewallHeightForA

/-- With the exposed height given by 2h = w·(s·ti/((1 − s)·tt) − 1), the capacitance ratio Cᵢ/(Cᵢ + Cₜ) equals the target coupling s, provided the denominators are nonzero. -/
theorem exposed_height_formula_gives_target_coupling (w ti tt s : ℝ) (hw : 0 < w) (hti : 0 < ti) (htt : 0 < tt) (hs : 0 < s)
    (hne : (w + w * (s * ti / ((1 - s) * tt) - 1)) / ti + w / tt ≠ 0)
    (hne1 : (1 - s) * tt ≠ 0) :
    (w + w * (s * ti / ((1 - s) * tt) - 1)) / ti / ((w + w * (s * ti / ((1 - s) * tt) - 1)) / ti + w / tt) = s := by
  grind

/-- The formula h/w = (s·ti/((1 − s)·tt) − 1)/2 gives zero exposed height when the target s is the planar coupling tt/(tt + ti). -/
theorem exposed_height_vanishes_at_planar_coupling (ti tt : ℝ) (hti : 0 < ti) (htt : 0 < tt) (hne : (1 - tt / (tt + ti)) * tt ≠ 0) :
    (tt / (tt + ti) * ti / ((1 - tt / (tt + ti)) * tt) - 1) / 2 = 0 := by
  grind

/-- For the height H = w·(s·ti/((1 − s)·tt) − 1)/2, obtained by wrongly counting the buried strips, the expression (1 + 2(H − bb)/w)·tt/ti for Cᵢ/Cₜ falls short of the target value s/(1 − s) by 2·bb·tt/(w·ti). -/
theorem capacitance_ratio_shortfall_from_ignoring_buried_sidewalls (w ti tt bb s : ℝ) (hw : 0 < w) (hti : 0 < ti) (htt : 0 < tt) (hbb : 0 < bb) (hs : 0 < s)
    (hne : (1 - s) * tt ≠ 0) (hne1 : 1 - s ≠ 0) :
    (1 + 2 * (w * (s * ti / ((1 - s) * tt) - 1) / 2 - bb) / w) * tt / ti = s / (1 - s) - 2 * bb * tt / (w * ti) := by
  field_simp
  ring

end FloatingGateSidewallHeightForA
